import Mathlib

/-!
# Equal densities of oxygen vacancies and titanium interstitials in reduced titania

Reduced titania holds doubly charged oxygen vacancies of density v and fourfold charged titanium interstitials of density t, balanced by electrons of density n = 2v + 4t. The charged defects and electrons are taken not to interact, so that densities stand for activities. With p the oxygen pressure divided by 1 bar, the laws of mass action are A = v n² p^(1/2) for the vacancies and B = t n⁴ p for the interstitials. The symbols A and B are these two mass-action constants, both positive. At the crossover, where the two defect densities are equal, the proposed values are v = t = A²/B, n = 6A²/B and p = B⁶/(6⁴A¹⁰), with p^(1/2) = B³/(36A⁵).
-/

open Real

namespace EqualDensitiesOfOxygenVacanciesAnd

/-- With the crossover values of the vacancy density, the electron density and the square root of the oxygen pressure, the product v n² p^(1/2) equals the vacancy constant A. -/
theorem crossover_values_satisfy_vacancy_mass_action (A B : ℝ) (hA : 0 < A) (hB : 0 < B) :
    A ^ 2 / B * (6 * A ^ 2 / B) ^ 2 * (B ^ 3 / (36 * A ^ 5)) = A := by
  field_simp
  ring

/-- With the crossover values of the interstitial density, the electron density and the oxygen pressure, the product t n⁴ p equals the interstitial constant B. -/
theorem crossover_values_satisfy_interstitial_mass_action (A B : ℝ) (hA : 0 < A) (hB : 0 < B) :
    A ^ 2 / B * (6 * A ^ 2 / B) ^ 4 * (B ^ 6 / (6 ^ 4 * A ^ 10)) = B := by
  field_simp

end EqualDensitiesOfOxygenVacanciesAnd
